import Mathlib

/-!
# Growth of a special grain in a copper film

A plated copper film is modelled as a matrix of grains with mean radius rm that contains one special grain of radius Rg. The matrix boundaries have mobility Mb (velocity per unit driving pressure) and energy gam per unit area. The boundary of the special grain has mobility m·Mb and energy g·gam, so m and g are the mobility and energy ratios of special to matrix boundaries. All four quantities are positive and constant in time. The premises are two growth laws in the time t: drm/dt = Mb·gam/(4·rm) for the matrix and dRg/dt = m·Mb·gam·(1/rm − g/Rg) for the special grain. The size ratio Rg/rm is also written x, and q is the matrix radius at t = 0.
-/

open Real

namespace GrowthOfASpecialGrainIn

/-- With the two growth laws inserted, the chain rule gives the rate of change of the size ratio Rg/rm as Mb·gam/(4·rm²) times the factor 4·m − Rg/rm − 4·m·g·rm/Rg. -/
theorem size_ratio_rate_from_growth_laws (m g rm Rg Mb gam : ℝ) (hm : 0 < m) (hg : 0 < g) (hrm : 0 < rm) (hRg : 0 < Rg)
    (hMb : 0 < Mb) (hgam : 0 < gam) :
    deriv (fun Rg ↦ Rg / rm) Rg * m * Mb * gam * (1 / rm - g / Rg) + deriv (fun rm ↦ Rg / rm) rm * Mb * gam / (4 * rm) = Mb * gam / (4 * rm ^ 2) * (4 * m - Rg / rm - 4 * m * g * rm / Rg) := by
  have hder1 : HasDerivAt (fun Rg ↦ Rg / rm) _ Rg :=
    (hasDerivAt_id' _).div_const rm
  have hder2 : HasDerivAt (fun rm ↦ Rg / rm) _ rm :=
    (hasDerivAt_const _ Rg).fun_div (hasDerivAt_id' _) (by positivity)
  rw [hder1.deriv, hder2.deriv]
  field_simp
  ring

/-- The factor 4·m − x − 4·m·g/x from the rate of the size ratio, multiplied by x, equals 4·m·(m − g) − (x − 2·m)². -/
theorem size_ratio_rate_factor_completed_square (x m g : ℝ) (hx : 0 < x) (hm : 0 < m) (hg : 0 < g) :
    x * (4 * m - x - 4 * m * g / x) = 4 * m * (m - g) - (x - 2 * m) ^ 2 := by
  field_simp
  ring

/-- The matrix radius √(q² + Mb·gam·t/2) satisfies the growth law of the matrix at every time t > 0. -/
theorem matrix_radius_satisfies_growth_law (Mb gam t q : ℝ) (hMb : 0 < Mb) (hgam : 0 < gam) (ht : 0 < t) (hq : 0 < q) :
    deriv (fun t ↦ √(q ^ 2 + Mb * gam * t / 2)) t = Mb * gam / (4 * √(q ^ 2 + Mb * gam * t / 2)) := by
  have hder : HasDerivAt (fun t ↦ √(q ^ 2 + Mb * gam * t / 2)) _ t :=
    ((((hasDerivAt_id' _).const_mul (Mb * gam)).div_const 2).const_add (q ^ 2)).sqrt (by positivity)
  rw [hder.deriv]
  ring

end GrowthOfASpecialGrainIn
